import Mathlib

/-!
# Hole transport and trapping in a two-cell gate oxide

A radiation pulse creates holes uniformly in a gate oxide on silicon, and all electrons leave at once. The oxide is modelled as two cells of equal thickness, each starting with n0 holes per unit area. Holes hop from cell 1 to cell 2 with rate constant k. From cell 2 they enter traps at the silicon interface with rate constant a or escape into the silicon with rate constant b. Trapped holes stay, and a does not depend on how many there are. The total rate constant for leaving cell 2 is r = a + b, taken to differ from k. At time tau after the pulse, n1s and n2s are the mobile holes per unit area in cells 1 and 2.
-/

open Real

namespace HoleTransportAndTrappingInA

/-- The time derivative of the expression for the hole density in cell 2 equals the inflow from cell 1 minus the loss to traps and silicon, k·n1s − r·n2s. -/
theorem deriv_cell_two_holes_eq_inflow_sub_outflow (k a b tau n0 n1s r n2s : ℝ) (hk : 0 < k) (ha : 0 < a) (hb : 0 < b) (htau : 0 < tau)
    (hn0 : 0 < n0) (hne : r - k ≠ 0) (hne1 : a + b - k ≠ 0)
    (en1s : n1s = n0 * exp ((-k) * tau)) (er : r = a + b)
    (en2s : n2s = n0 * ((r - 2 * k) * exp ((-r) * tau) + k * exp ((-k) * tau)) / (r - k)) :
    deriv (fun tau ↦ n0 * ((a + b - 2 * k) * exp ((-(a + b)) * tau) + k * exp ((-k) * tau)) / (a + b - k)) tau = k * n1s - r * n2s := by
  subst en2s er en1s
  have hder : HasDerivAt (fun tau ↦ n0 * ((a + b - 2 * k) * exp ((-(a + b)) * tau) + k * exp ((-k) * tau)) / (a + b - k)) _ tau :=
    (((((hasDerivAt_id' _).const_mul (-(a + b))).exp.const_mul (a + b - 2 * k)).fun_add (((hasDerivAt_id' _).const_mul (-k)).exp.const_mul k)).const_mul n0).div_const (a + b - k)
  rw [hder.deriv]
  field_simp
  ring

/-- The time derivative of the closed-form expression for the trapped holes per unit area equals the trapping rate a·n2s. -/
theorem deriv_trapped_holes_eq_trapping_rate (k a b tau n0 r n2s : ℝ) (hk : 0 < k) (ha : 0 < a) (hb : 0 < b) (htau : 0 < tau)
    (hn0 : 0 < n0) (hne : r - k ≠ 0) (hne1 : a + b - k ≠ 0)
    (hne2 : (a + b) * (a + b - k) ≠ 0) (er : r = a + b)
    (en2s : n2s = n0 * ((r - 2 * k) * exp ((-r) * tau) + k * exp ((-k) * tau)) / (r - k)) :
    deriv (fun tau ↦ a * n0 * (2 / (a + b) - exp ((-k) * tau) / (a + b - k) - (a + b - 2 * k) * exp ((-(a + b)) * tau) / ((a + b) * (a + b - k)))) tau = a * n2s := by
  subst en2s er
  have hder : HasDerivAt (fun tau ↦ a * n0 * (2 / (a + b) - exp ((-k) * tau) / (a + b - k) - (a + b - 2 * k) * exp ((-(a + b)) * tau) / ((a + b) * (a + b - k)))) _ tau :=
    (((((hasDerivAt_id' _).const_mul (-k)).exp.div_const (a + b - k)).const_sub (2 / (a + b))).fun_sub ((((hasDerivAt_id' _).const_mul (-(a + b))).exp.const_mul (a + b - 2 * k)).div_const ((a + b) * (a + b - k)))).const_mul (a * n0)
  rw [hder.deriv]
  field_simp
  ring

end HoleTransportAndTrappingInA
